import Mathlib

/-!
# Ripening of dislocation loops: scaled velocity, critical radius and loop number

Faulted interstitial loops exchange atoms through a uniform reservoir at constant total area. A loop of radius R obeys dR/dt = A(1/Rc − 1/R), where Rc is the critical radius and the rate constant A is written Aa. In the self-similar regime γ = A/(Rc·dRc/dt), written g, is constant, and the number of loops is proportional to 1/Rc². The scaled radius R/Rc is written z or u. Its velocity, the derivative with respect to ln Rc, is γ(1 − 1/u) − u, written vg for general γ and vu for γ = 4. The value γ = 4, selected by finite total area and a smooth size distribution, is taken as given. The variable tt is the time since a reference moment, and rcsol = √(1 + Aa·tt/2) is the critical radius, with lengths in units of its value at that moment. Lean's log x means ln|x|.
-/

open Real

namespace RipeningOfDislocationLoopsScaledVelocity

/-- For positive scaled radius z and positive g, the scaled velocity g(1 − 1/z) − z equals −(z² − gz + g)/z. -/
theorem scaled_velocity_eq_neg_quadratic_div_radius (z g vg : ℝ) (hz : 0 < z) (hg : 0 < g) (evg : vg = g * (1 - 1 / z) - z) :
    vg = (-(z ^ 2 - g * z + g)) / z := by
  subst evg
  field_simp
  ring

/-- For γ = 4 and u > 0, the scaled velocity 4(1 − 1/u) − u equals −(2 − u)²/u. -/
theorem scaled_velocity_at_gamma_four (u vu : ℝ) (hu : 0 < u) (evu : vu = (-(2 - u) ^ 2) / u) :
    4 * (1 - 1 / u) - u = vu := by
  subst evu
  field_simp
  ring

/-- For positive time and rate constant, the critical radius √(1 + Aa·tt/2) times its time derivative equals Aa/4. -/
theorem critical_radius_mul_growth_rate_eq_quarter_rate_constant (tt Aa rcsol : ℝ) (htt : 0 < tt) (hAa : 0 < Aa) (ercsol : rcsol = √(1 + Aa * tt / 2)) :
    rcsol * deriv (fun tt ↦ √(1 + Aa * tt / 2)) tt = Aa / 4 := by
  subst ercsol
  have hder : HasDerivAt (fun tt ↦ √(1 + Aa * tt / 2)) _ tt :=
    ((((hasDerivAt_id' _).const_mul Aa).div_const 2).const_add 1).sqrt (by positivity)
  rw [hder.deriv]
  field_simp
  ring

/-- For u > 0 and u ≠ 2, the derivative of −4/(2 − u) − 2 ln|2 − u| with respect to u is 2/vu, where vu = −(2 − u)²/u is the scaled velocity at γ = 4. -/
theorem antiderivative_of_two_div_scaled_velocity (u vu : ℝ) (hu : 0 < u) (hne : 2 - u ≠ 0) (hne1 : vu ≠ 0) (evu : vu = (-(2 - u) ^ 2) / u) :
    deriv (fun u ↦ (-4) / (2 - u) - 2 * log (2 - u)) u = 2 / vu := by
  subst evu
  have hder : HasDerivAt (fun u ↦ (-4) / (2 - u) - 2 * log (2 - u)) _ u :=
    ((hasDerivAt_const _ (-4)).fun_div ((hasDerivAt_id' _).const_sub 2) hne).fun_sub ((((hasDerivAt_id' _).const_sub 2).log hne).const_mul 2)
  rw [hder.deriv]
  field_simp
  ring

/-- For positive time and rate constant, 1/rcsol², the number of loops relative to that at the reference moment, decreases in time at the rate Aa/(2·rcsol⁴). -/
theorem relative_loop_number_decay_rate (tt Aa rcsol : ℝ) (htt : 0 < tt) (hAa : 0 < Aa) (ercsol : rcsol = √(1 + Aa * tt / 2)) :
    -deriv (fun tt ↦ 1 / (√(1 + Aa * tt / 2)) ^ 2) tt = Aa / (2 * rcsol ^ 4) := by
  subst ercsol
  have hder : HasDerivAt (fun tt ↦ 1 / (√(1 + Aa * tt / 2)) ^ 2) _ tt :=
    (hasDerivAt_const _ 1).fun_div ((((((hasDerivAt_id' _).const_mul Aa).div_const 2).const_add 1).sqrt (by positivity)).fun_pow 2) (by positivity)
  rw [hder.deriv]
  field_simp
  ring

end RipeningOfDislocationLoopsScaledVelocity
